import Mathlib

/-!
# Faraday's law for a V-shaped pit at the gate edge of a nitride transistor

A pit at the gate edge of a nitride transistor grows by anodic oxidation, consuming three holes per formula unit MN (M = Ga, Al, In). Vmol is the nitride's molar volume, Fa the Faraday constant, Jl the constant magnitude of the gate leakage current per gate width, eff the constant fraction of it that drives oxidation, and t the time since growth began. The pit is a symmetric V, uniform along the gate, with fixed ratio r of opening width to depth. All these quantities are positive.

The pit depth is taken as depth = √(2·eff·Vmol·Jl·t/(3·Fa·r)). The cross-section is r·depth²/2, and wall = depth·√(1 + r²/4) is the length of one slanted wall in it. The corrosion current is assumed uniform over both walls, with density eff·Jl/(2·wall). By Faraday's law, a wall recedes at Vmol/(3·Fa) times this density.
-/

open Real

namespace FaradaySLawForAV

/-- For the given square-root depth law, the normal recession speed of a wall, which is the time derivative of the depth times (r/2)/√(1 + r²/4), equals Vmol/(3·Fa) times the uniform corrosion current density eff·Jl/(2·wall). -/
theorem wall_recession_speed_eq_local_faraday_speed (Vmol Fa Jl t eff r depth wall : ℝ) (hVmol : 0 < Vmol) (hFa : 0 < Fa) (hJl : 0 < Jl)
    (ht : 0 < t) (heff : 0 < eff) (hr : 0 < r)
    (edepth : depth = √(2 * eff * Vmol * Jl * t / (3 * Fa * r)))
    (ewall : wall = depth * √(1 + r ^ 2 / 4)) :
    deriv (fun t ↦ √(2 * eff * Vmol * Jl * t / (3 * Fa * r))) t * (r / 2) / √(1 + r ^ 2 / 4) = Vmol * (eff * Jl / (2 * wall)) / (3 * Fa) := by
  subst ewall edepth
  have hder : HasDerivAt (fun t ↦ √(2 * eff * Vmol * Jl * t / (3 * Fa * r))) _ t :=
    (((hasDerivAt_id' _).const_mul (2 * eff * Vmol * Jl)).div_const (3 * Fa * r)).sqrt (by positivity)
  rw [hder.deriv]
  field_simp

/-- For the given square-root depth law, the time derivative of the pit cross-section r·depth²/2 equals the constant Faraday rate eff·Vmol·Jl/(3·Fa). -/
theorem v_pit_cross_section_grows_at_faraday_rate (Vmol Fa Jl t eff r : ℝ) (hVmol : 0 < Vmol) (hFa : 0 < Fa) (hJl : 0 < Jl) (ht : 0 < t)
    (heff : 0 < eff) (hr : 0 < r) :
    deriv (fun t ↦ r * (√(2 * eff * Vmol * Jl * t / (3 * Fa * r))) ^ 2 / 2) t = eff * Vmol * Jl / (3 * Fa) := by
  have hder : HasDerivAt (fun t ↦ r * (√(2 * eff * Vmol * Jl * t / (3 * Fa * r))) ^ 2 / 2) _ t :=
    ((((((hasDerivAt_id' _).const_mul (2 * eff * Vmol * Jl)).div_const (3 * Fa * r)).sqrt (by positivity)).fun_pow 2).const_mul r).div_const 2
  rw [hder.deriv]
  field_simp
  ring

end FaradaySLawForAV
